import Mathlib

/-!
# Relaxation energy of a harmonic crystal around a defect

A defect exerts forces on the atoms of a harmonic host crystal, which relax from their ideal sites. Energies are counted from the state with all host atoms on these sites.

The first theorem concerns a periodic crystal of N atoms with one displacement component per atom and fixed defect forces. At one nonzero wavevector k, the sums over the atoms, weighted with e^(−ik·R), are ph > 0 for the force constants, xr + i·xi for the displacements and fr + i·fi for the defect forces.

The second theorem concerns a single displacement coordinate u. Here ph > 0 is the host's force constant, and the defect force is f0 − kp·u, with f0 > 0 at the ideal site and kp > 0. The equilibrium displacement is u0 = f0/(ph + kp).
-/

open Real

namespace RelaxationEnergyOfAHarmonicCrystal

/-- N times the energy contribution of the wavevector k equals ph/2 times the squared magnitude of the difference between the displacement sum and the force sum divided by ph, minus the squared magnitude of the force sum divided by 2·ph. -/
theorem wave_energy_complete_square (ph xr xi fr fi : ℝ) (hph : 0 < ph) :
    ph * (xr ^ 2 + xi ^ 2) / 2 - (fr * xr + fi * xi) = ph * ((xr - fr / ph) ^ 2 + (xi - fi / ph) ^ 2) / 2 - (fr ^ 2 + fi ^ 2) / (2 * ph) := by
  field_simp
  ring

/-- For a defect force that changes linearly with the displacement, the relaxation energy equals minus the square of the relaxed force divided by 2·ph, minus the further term kp·u0²/2. -/
theorem relaxation_energy_from_relaxed_force (ph kp f0 u0 : ℝ) (hph : 0 < ph) (hkp : 0 < kp) (hf0 : 0 < f0)
    (eu0 : u0 = f0 / (ph + kp)) :
    (-f0) * u0 + (ph + kp) * u0 ^ 2 / 2 = (-(f0 - kp * u0) ^ 2) / (2 * ph) - kp * u0 ^ 2 / 2 := by
  subst eu0
  field_simp
  ring

end RelaxationEnergyOfAHarmonicCrystal
